import Mathlib

/-!
# Spreading of a fixed donor dose with an elliptical profile

A fixed dose q of singly ionised donors diffuses in a crystal x ≥ 0 with a reflecting surface. Assume diffusivity Dᵢ(n/nᵢ)² (n electron density; Dᵢ, nᵢ intrinsic values), Boltzmann electrons, drift in the built-in field, and n equal to the donor concentration C everywhere. Then ∂C/∂θ = ∂/∂x(C² ∂C/∂x), with thermal budget θ = ∫(2Dᵢ/nᵢ²) dt, written th.

The quarter ellipse C² = A − Bx², with A, B > 0 and C = 0 beyond the front depth √(A/B), reduces this equation to dA/dθ = −2AB and dB/dθ = −4B². As and Bs are the closed-form expressions for A and B. The constant ths is θ₀ = π²x₀⁴/(64q²), where x₀ is the starting front depth.

For comparison, cc is a general profile's concentration at some depth, and ee is the concentration there of the quarter ellipse with the same dose and mean square depth.
-/

open Real

namespace SpreadingOfAFixedDonorDose

/-- The rate of change of A²/B with thermal budget, formed by the chain rule with dA/dθ = −2AB and dB/dθ = −4B², is zero. The statement has 1 added to both sides. -/
theorem a_sq_div_b_is_conserved (A B : ℝ) (hA : 0 < A) (hB : 0 < B) :
    deriv (fun A ↦ A ^ 2 / B) A * ((-2) * A * B) + deriv (fun B ↦ A ^ 2 / B) B * ((-4) * B ^ 2) + 1 = 1 := by
  have hder1 : HasDerivAt (fun A ↦ A ^ 2 / B) _ A :=
    ((hasDerivAt_id' _).fun_pow 2).div_const B
  have hder2 : HasDerivAt (fun B ↦ A ^ 2 / B) _ B :=
    (hasDerivAt_const _ (A ^ 2)).fun_div (hasDerivAt_id' _) (by positivity)
  rw [hder1.deriv, hder2.deriv]
  field_simp
  ring

/-- The coefficient B = 1/(4(θ + θ₀)) satisfies dB/dθ = −4B². -/
theorem closed_form_b_satisfies_rate_equation (th ths Bs : ℝ) (hth : 0 < th) (hths : 0 < ths) (eBs : Bs = 1 / (4 * (th + ths))) :
    deriv (fun th ↦ 1 / (4 * (th + ths))) th = (-4) * Bs ^ 2 := by
  subst eBs
  have hder : HasDerivAt (fun th ↦ 1 / (4 * (th + ths))) _ th :=
    (hasDerivAt_const _ 1).fun_div (((hasDerivAt_id' _).add_const ths).const_mul 4) (by positivity)
  rw [hder.deriv]
  field_simp
  ring

/-- The squared surface concentration A = 2q/(π√(θ + θ₀)) satisfies dA/dθ = −2AB, with B = 1/(4(θ + θ₀)). -/
theorem closed_form_a_satisfies_rate_equation (th ths q As Bs : ℝ) (hth : 0 < th) (hths : 0 < ths) (hq : 0 < q)
    (eAs : As = 2 * q / (π * √(th + ths))) (eBs : Bs = 1 / (4 * (th + ths))) :
    deriv (fun th ↦ 2 * q / (π * √(th + ths))) th = (-2) * As * Bs := by
  subst eBs eAs
  have hder : HasDerivAt (fun th ↦ 2 * q / (π * √(th + ths))) _ th :=
    (hasDerivAt_const _ (2 * q)).fun_div ((((hasDerivAt_id' _).add_const ths).sqrt (by positivity)).const_mul π) (by positivity)
  rw [hder.deriv]
  field_simp
  rw [Real.sq_sqrt (by positivity)]
  ring

/-- For the closed-form coefficients, the fourth power of the front depth, (A/B)², equals 64q²(θ + θ₀)/π². -/
theorem front_depth_fourth_power_linear_in_budget (th ths q As Bs : ℝ) (hth : 0 < th) (hths : 0 < ths) (hq : 0 < q)
    (eAs : As = 2 * q / (π * √(th + ths))) (eBs : Bs = 1 / (4 * (th + ths))) :
    (As / Bs) ^ 2 = 64 * q ^ 2 * (th + ths) / π ^ 2 := by
  subst eBs eAs
  field_simp
  rw [Real.sq_sqrt (by positivity)]
  ring

/-- For positive concentrations cc and ee, the difference between cc³ − ee³ and 3ee²(cc − ee) equals (cc − ee)²(cc + 2ee). -/
theorem concentration_cube_minus_tangent_factorization (cc ee : ℝ) (hcc : 0 < cc) (hee : 0 < ee) :
    cc ^ 3 - ee ^ 3 - 3 * ee ^ 2 * (cc - ee) = (cc - ee) ^ 2 * (cc + 2 * ee) := by
  ring

end SpreadingOfAFixedDonorDose
